import Mathlib

/-!
# Coherent strain of a perovskite film on Si(001)

A perovskite film lies on Si(001) with its in-plane axes turned by 45° from the cubic axes of Si. The relaxed film has a square in-plane net, the substrate is rigid, and one film cell, kept square, is matched to one cell of the Si surface net, whose side is b/√2. Here a is the pseudocubic lattice constant of the relaxed film and b is the edge of the conventional cubic cell of Si, both at the same temperature. The coherent in-plane strain, referred to the relaxed film, is b/(√2·a) − 1, positive in tension. In the second theorem this strain is called y and is tensile. The misfit referred to the substrate, (a − b/√2)/(b/√2), then equals −y/(1 + y).
-/

open Real

namespace CoherentStrainOfAPerovskiteFilm

/-- The derivative of the coherent strain b/(√2·a) − 1 with respect to the film lattice constant a, at fixed b, is −b/(√2·a²). -/
theorem deriv_coherent_strain_wrt_film_lattice_constant (a b : ℝ) (ha : 0 < a) (hb : 0 < b) :
    deriv (fun a ↦ b / (√2 * a) - 1) a = (-b) / (√2 * a ^ 2) := by
  have hder : HasDerivAt (fun a ↦ b / (√2 * a) - 1) _ a :=
    ((hasDerivAt_const _ b).fun_div ((hasDerivAt_id' _).const_mul (√2)) (by positivity)).sub_const 1
  rw [hder.deriv]
  field_simp
  ring

/-- For a tensile strain y, the sum of y and the misfit referred to the substrate, −y/(1 + y), is y²/(1 + y). -/
theorem tensile_strain_add_substrate_misfit (y : ℝ) (hy : 0 < y) :
    y - y / (1 + y) = y ^ 2 / (1 + y) := by
  field_simp
  ring

end CoherentStrainOfAPerovskiteFilm
